import Mathlib

/-!
# Residual step in copper polishing with a threshold pressure: a two-site model

A rigid copper wafer has raised (up) areas of area fraction r and recessed (down) areas, separated by a step h. It is polished at mean pressure p on a pad of independent springs, of stiffness kk per unit area, which push but do not pull. While the pad touches both levels, load balance gives the up pressure p + (1 − r)·kk·h and the down pressure p − r·kk·h. Nothing is removed below the threshold pressure q. Above it, pressure P removes copper at the rate KK·(P − q) or, under a second law, KK·P. For p < q < p/r only the up areas are polished, so dh/dt is minus their removal rate. The variable tt is the time since polishing with contact at both levels began, and ha is the step at tt = 0.
-/

open Real

namespace ResidualStepInCopperPolishingWith

/-- At the contact height h = p/(r·kk), the up pressure p + (1 − r)·kk·h equals p/r, its value when the up areas carry the whole load. -/
theorem up_pressure_at_contact_height (p kk r : ℝ) (hp : 0 < p) (hkk : 0 < kk) (hr : 0 < r) :
    p + (1 - r) * kk * (p / (r * kk)) = p / r := by
  field_simp
  ring

/-- At the residual step h = (q − p)/((1 − r)·kk), the expression p + (1 − r)·kk·h for the up pressure equals the threshold q. -/
theorem up_pressure_at_residual_step_eq_threshold (p q kk r : ℝ) (hp : 0 < p) (hq : 0 < q) (hkk : 0 < kk) (hr : 0 < r)
    (hne : (1 - r) * kk ≠ 0) :
    p + (1 - r) * kk * ((q - p) / ((1 - r) * kk)) = q := by
  grind

/-- The contact height p/(r·kk) minus the residual step (q − p)/((1 − r)·kk) equals (p/r − q)/((1 − r)·kk). -/
theorem contact_height_sub_residual_step (p q kk r : ℝ) (hp : 0 < p) (hq : 0 < q) (hkk : 0 < kk) (hr : 0 < r)
    (hne : (1 - r) * kk ≠ 0) :
    p / (r * kk) - (q - p) / ((1 - r) * kk) = (p / r - q) / ((1 - r) * kk) := by
  grind

/-- The step h = h_stop + (ha − h_stop)·exp(−KK·(1 − r)·kk·tt), with h_stop = (q − p)/((1 − r)·kk), satisfies dh/dtt = −KK·(P − q), where P = p + (1 − r)·kk·h is the up pressure. -/
theorem exponential_step_solves_excess_pressure_law (p q kk KK tt ha r : ℝ) (hp : 0 < p) (hq : 0 < q) (hkk : 0 < kk) (hKK : 0 < KK)
    (htt : 0 < tt) (hha : 0 < ha) (hr : 0 < r) (hne : (1 - r) * kk ≠ 0) :
    deriv (fun tt ↦ (q - p) / ((1 - r) * kk) + (ha - (q - p) / ((1 - r) * kk)) * exp ((-KK) * (1 - r) * kk * tt)) tt = (-KK) * (p + (1 - r) * kk * ((q - p) / ((1 - r) * kk) + (ha - (q - p) / ((1 - r) * kk)) * exp ((-KK) * (1 - r) * kk * tt)) - q) := by
  have hder : HasDerivAt (fun tt ↦ (q - p) / ((1 - r) * kk) + (ha - (q - p) / ((1 - r) * kk)) * exp ((-KK) * (1 - r) * kk * tt)) _ tt :=
    (((hasDerivAt_id' _).const_mul ((-KK) * (1 - r) * kk)).exp.const_mul (ha - (q - p) / ((1 - r) * kk))).const_add ((q - p) / ((1 - r) * kk))
  rw [hder.deriv]
  grind

/-- The step h = (P − p)/((1 − r)·kk) that corresponds to the up pressure P = (p/r)·exp(−KK·(1 − r)·kk·tt) satisfies dh/dtt = −KK·P, the equation of the second removal law above the threshold. -/
theorem exponential_up_pressure_solves_proportional_law (p kk KK tt r : ℝ) (hp : 0 < p) (hkk : 0 < kk) (hKK : 0 < KK) (htt : 0 < tt) (hr : 0 < r)
    (hne : (1 - r) * kk ≠ 0) :
    deriv (fun tt ↦ (p / r * exp ((-KK) * (1 - r) * kk * tt) - p) / ((1 - r) * kk)) tt = (-KK) * (p / r) * exp ((-KK) * (1 - r) * kk * tt) := by
  have hder : HasDerivAt (fun tt ↦ (p / r * exp ((-KK) * (1 - r) * kk * tt) - p) / ((1 - r) * kk)) _ tt :=
    ((((hasDerivAt_id' _).const_mul ((-KK) * (1 - r) * kk)).exp.const_mul (p / r)).sub_const p).div_const ((1 - r) * kk)
  rw [hder.deriv]
  grind

end ResidualStepInCopperPolishingWith
